import Mathlib

/-!
# Schottky barrier with interface states: voltage balance and band bending

A metal and an n-type semiconductor in equilibrium at zero bias are separated by a charge-free layer of thickness d and permittivity ei. Interface states of uniform density D per area and energy, filled up to the Fermi level, lie at the semiconductor surface. They are neutral when filled to q·p0 above the valence-band edge. q is the elementary charge, G the gap energy, pM the metal work function and X the electron affinity (both in volts), Qb the depletion charge per area, and PBsym the barrier height in volts. Ssym, also written s, is 1/(1 + q²·D·d/ei).

The band bending is usym². y is s·(pM − X) + (1 − s)·(G/q − p0) minus the bulk distance from Fermi level to conduction band, in volts. g is (d/ei)·√(2·q·εs·Nd), with semiconductor permittivity εs and donor density Nd.
-/

open Real

namespace SchottkyBarrierWithInterfaceStatesVoltage

/-- The barrier height from the Cowley–Sze formula, with the depletion charge as a given quantity, satisfies the voltage balance across the layer. The potential difference from the energy levels equals that from the depletion and interface-state charges. -/
theorem cowley_sze_barrier_satisfies_voltage_balance (q D d ei G p0 pM X Qb Ssym PBsym : ℝ) (hq : 0 < q) (hD : 0 < D) (hd : 0 < d)
    (hei : 0 < ei) (hG : 0 < G) (hp0 : 0 < p0) (hpM : 0 < pM) (hX : 0 < X) (hQb : 0 < Qb)
    (eSsym : Ssym = 1 / (1 + q ^ 2 * D * d / ei))
    (ePBsym : PBsym = Ssym * (pM - X) + (1 - Ssym) * (G / q - p0) - Ssym * d * Qb / ei) :
    pM - X - PBsym = d / ei * (Qb - q * D * (G - q * p0 - q * PBsym)) := by
  subst ePBsym eSsym
  field_simp
  ring

/-- The derivative of the closed-form band bending usym² with respect to y, at fixed s and g, is 1/(1 + s·g/(2·usym)). -/
theorem deriv_band_bending_closed_form (s g y usym : ℝ) (hs : 0 < s) (hg : 0 < g) (hy : 0 < y)
    (hne : 1 + s * g / (2 * usym) ≠ 0) (hne1 : 2 * usym ≠ 0)
    (eusym : usym = (√(s ^ 2 * g ^ 2 + 4 * y) - s * g) / 2) :
    deriv (fun y ↦ ((√(s ^ 2 * g ^ 2 + 4 * y) - s * g) / 2) ^ 2) y = 1 / (1 + s * g / (2 * usym)) := by
  subst eusym
  have hder : HasDerivAt (fun y ↦ ((√(s ^ 2 * g ^ 2 + 4 * y) - s * g) / 2) ^ 2) _ y :=
    ((((((hasDerivAt_id' _).const_mul 4).const_add (s ^ 2 * g ^ 2)).sqrt (by positivity)).sub_const (s * g)).div_const 2).fun_pow 2
  rw [hder.deriv]
  grind

end SchottkyBarrierWithInterfaceStatesVoltage
